import Mathlib

/-!
# Charge and heat conductance of a ν = 2/3 edge and their sensitivity to the equilibration lengths

A quantum Hall sample has two edges of length Ls, each with incoherent counter-propagating channels: filling p downstream, q upstream. Their voltages V1, V2 at position z drive an exchange current proportional to Ds = V1−V2, with charge equilibration length ls. Ideal contacts have voltages Va (z=0) and Vb (z=Ls). Inet is one edge's net current, dl = p−q, xs = exp(−Ls/ls). Gs is the two-terminal conductance (e²/h = 1); Gof is its value for p=1, q=1/3, with s = Ls/ls.

For one heat mode each way, without bulk loss, the heat conductance is Kof = 2/(1+r), in units π²k_B²T/(3h) (T: mean contact temperature), where r = Ls/l_h and l_h is the heat equilibration length. ampK is the first-order relative error of l_h per unit error in Kof. The solutions of the transport equations are taken as given.
-/

open Real

namespace ChargeAndHeatConductanceOfA

/-- With the given solutions for the net current and the voltage difference, the downstream voltage (Inet − q·Ds)/(p − q) at z = 0 equals the contact voltage Va. -/
theorem downstream_voltage_matches_contact (p q Ls ls Va Vb : ℝ) (hp : 0 < p) (hq : 0 < q) (hLs : 0 < Ls) (hls : 0 < ls)
    (hVa : 0 < Va) (hVb : 0 < Vb) (hne : p - q ≠ 0) (hne1 : p - q * exp ((-Ls) / ls) ≠ 0) :
    ((p - q) * (p * Va - q * exp ((-Ls) / ls) * Vb) / (p - q * exp ((-Ls) / ls)) - q * (((p - q) * (p * Va - q * exp ((-Ls) / ls) * Vb) / (p - q * exp ((-Ls) / ls)) - (p - q) * Vb) / p * exp ((0 - Ls) / ls))) / (p - q) = Va := by
  grind

/-- For the given voltage profiles, the downstream current p·V1 minus the upstream current q·V2 at position z equals Inet, which does not depend on z. -/
theorem channel_currents_give_constant_net_current (p q z Ls ls Va Vb dl xs Inet Ds V1 V2 : ℝ) (hp : 0 < p) (hq : 0 < q) (hz : 0 < z)
    (hLs : 0 < Ls) (hls : 0 < ls) (hVa : 0 < Va) (hVb : 0 < Vb) (hne : p - q * xs ≠ 0)
    (hne1 : dl ≠ 0) (edl : dl = p - q) (exs : xs = exp ((-Ls) / ls))
    (eInet : Inet = dl * (p * Va - q * xs * Vb) / (p - q * xs))
    (eDs : Ds = (Inet - dl * Vb) / p * exp ((z - Ls) / ls)) (eV1 : V1 = (Inet - q * Ds) / dl)
    (eV2 : V2 = (Inet - p * Ds) / dl) :
    p * V1 - q * V2 = Inet := by
  subst eV2 eV1 eDs eInet exs edl
  field_simp
  ring

/-- The net current of one edge at Va = 1, Vb = 0, minus that of the opposite edge with the two voltages interchanged, equals Gs = dl·(p + q·xs)/(p − q·xs). -/
theorem conductance_from_difference_of_edge_currents (p q Ls ls dl xs Gs : ℝ) (hp : 0 < p) (hq : 0 < q) (hLs : 0 < Ls) (hls : 0 < ls)
    (hne : p - q * xs ≠ 0) (hne1 : p - q * exp ((-Ls) / ls) ≠ 0) (edl : dl = p - q)
    (exs : xs = exp ((-Ls) / ls)) (eGs : Gs = dl * (p + q * xs) / (p - q * xs)) :
    (p - q) * (p * 1 - q * exp ((-Ls) / ls) * 0) / (p - q * exp ((-Ls) / ls)) - (p - q) * (p * 0 - q * exp ((-Ls) / ls) * 1) / (p - q * exp ((-Ls) / ls)) = Gs := by
  subst eGs exs edl
  ring

/-- For p = 1 and q = 1/3, the two-terminal conductance formula becomes Gof = (2/3)·(3 + exp(−s))/(3 − exp(−s)). -/
theorem conductance_at_filling_two_thirds (s Gof : ℝ) (hs : 0 < s) (hne : 3 - exp (-s) ≠ 0) (hne1 : 1 - 1 / 3 * exp ((-s) / 1) ≠ 0)
    (eGof : Gof = 2 / 3 * (3 + exp (-s)) / (3 - exp (-s))) :
    (1 - 1 / 3) * (1 + 1 / 3 * exp ((-s) / 1)) / (1 - 1 / 3 * exp ((-s) / 1)) = Gof := by
  subst eGof
  field_simp
  ring

/-- If the heat conductance is Kof = 2/(1 + r), then Kof/(2 − Kof) equals 1/r, the ratio of the heat equilibration length to the edge length. -/
theorem heat_length_ratio_from_heat_conductance (r Kof : ℝ) (hr : 0 < r) (hne : 2 - Kof ≠ 0) (eKof : Kof = 2 / (1 + r)) :
    Kof / (2 - Kof) = 1 / r := by
  subst eKof
  grind

/-- At filling 2/3, the sensitivity −s·dGof/ds, which is the derivative of the conductance with respect to ln ls at fixed edge length, equals 4s·exp(−s)/(3 − exp(−s))². -/
theorem conductance_sensitivity_to_charge_length (s : ℝ) (hs : 0 < s) (hne : 3 - exp (-s) ≠ 0) (hne1 : (3 - exp (-s)) ^ 2 ≠ 0) :
    (-s) * deriv (fun s ↦ 2 / 3 * (3 + exp (-s)) / (3 - exp (-s))) s = 4 * s * exp (-s) / (3 - exp (-s)) ^ 2 := by
  have hder : HasDerivAt (fun s ↦ 2 / 3 * (3 + exp (-s)) / (3 - exp (-s))) _ s :=
    (((hasDerivAt_id' _).fun_neg.exp.const_add 3).const_mul (2 / 3)).fun_div ((hasDerivAt_id' _).fun_neg.exp.const_sub 3) hne
  rw [hder.deriv]
  ring

/-- The sensitivity −r·dKof/dr, which is the derivative of the heat conductance with respect to ln l_h at fixed edge length, equals 2r/(1 + r)². -/
theorem heat_conductance_sensitivity_to_heat_length (r : ℝ) (hr : 0 < r) :
    (-r) * deriv (fun r ↦ 2 / (1 + r)) r = 2 * r / (1 + r) ^ 2 := by
  have hder : HasDerivAt (fun r ↦ 2 / (1 + r)) _ r :=
    (hasDerivAt_const _ 2).fun_div ((hasDerivAt_id' _).const_add 1) (by positivity)
  rw [hder.deriv]
  ring

/-- The reciprocal of the sensitivity −r·dKof/dr equals the error factor ampK = (1 + r)²/(2r). -/
theorem heat_length_error_factor_is_inverse_sensitivity (r ampK : ℝ) (hr : 0 < r) (hne : r * deriv (fun r ↦ 2 / (1 + r)) r ≠ 0)
    (eampK : ampK = (1 + r) ^ 2 / (2 * r)) :
    (-1) / (r * deriv (fun r ↦ 2 / (1 + r)) r) = ampK := by
  subst eampK
  have hder : HasDerivAt (fun r ↦ 2 / (1 + r)) _ r :=
    (hasDerivAt_const _ 2).fun_div ((hasDerivAt_id' _).const_add 1) (by positivity)
  rw [hder.deriv]
  field_simp
  ring

end ChargeAndHeatConductanceOfA
